import Mathlib

/-!
# Adatoms and Islands on a Surface after Deposition

Deposition has ended and leaves mobile Pt adatoms on an oxide surface, with no further supply. Two adatoms that meet form an immobile dimer, which counts as an island, and an adatom that meets an island stays there. Nothing desorbs, and islands neither move nor merge. Adatoms and islands have equal capture numbers as targets.

Progress is measured by q, the mean number of adatoms caught since the end of deposition by one island present from then on. At q = 0 the adatom density is p and the island density is M, both per unit area, and s0 = M + p is their sum. At progress q, the adatom density is nq = s0·exp(−q)·(p/s0 − q) and the island density is Nq = s0·exp(−q) − nq.
-/

open Real

namespace AdatomsAndIslandsOnASurface

/-- The derivative of the adatom density with respect to q is minus the sum of twice the adatom density and the island density. -/
theorem deriv_adatom_density_eq_neg_two_adatom_add_island (q p M s0 nq Nq : ℝ) (hq : 0 < q) (hp : 0 < p) (hM : 0 < M) (es0 : s0 = M + p)
    (enq : nq = s0 * exp (-q) * (p / s0 - q)) (eNq : Nq = s0 * exp (-q) - nq) :
    deriv (fun q ↦ (M + p) * exp (-q) * (p / (M + p) - q)) q = -(2 * nq + Nq) := by
  subst eNq enq es0
  have hder : HasDerivAt (fun q ↦ (M + p) * exp (-q) * (p / (M + p) - q)) _ q :=
    ((hasDerivAt_id' _).fun_neg.exp.const_mul (M + p)).fun_mul ((hasDerivAt_id' _).const_sub (p / (M + p)))
  rw [hder.deriv]
  ring

/-- The derivative of the island density with respect to q equals the adatom density. -/
theorem deriv_island_density_eq_adatom_density (q p M s0 nq : ℝ) (hq : 0 < q) (hp : 0 < p) (hM : 0 < M) (es0 : s0 = M + p)
    (enq : nq = s0 * exp (-q) * (p / s0 - q)) :
    deriv (fun q ↦ (M + p) * exp (-q) - (M + p) * exp (-q) * (p / (M + p) - q)) q = nq := by
  subst enq es0
  have hder : HasDerivAt (fun q ↦ (M + p) * exp (-q) - (M + p) * exp (-q) * (p / (M + p) - q)) _ q :=
    ((hasDerivAt_id' _).fun_neg.exp.const_mul (M + p)).fun_sub (((hasDerivAt_id' _).fun_neg.exp.const_mul (M + p)).fun_mul ((hasDerivAt_id' _).const_sub (p / (M + p))))
  rw [hder.deriv]
  ring

end AdatomsAndIslandsOnASurface
